import Mathlib

/-!
# Free sites at the growth-rate maximum of silicon–germanium films

A silicon–germanium film with germanium fraction x grows steadily from silane and germane at fixed temperature and total flux. A molecule adsorbs on two neighbouring free sites, and its four hydrogen atoms each block a site until they desorb as H₂. Occupied sites are randomly distributed.

The sticking probability on a free pair is proportional to exp(−be·x), and the desorption rate per adsorbed hydrogen atom to exp(al·x), with al and be positive. With v the fraction of free sites, the growth rate G obeys d ln G/dx = χ·al − (1 − χ)·be, where χ = 2(1 − v)/(2 − v) is the weight of desorption. The symbol vst is the value of v at which this slope vanishes, 2·al/(2·al + be).
-/

open Real

namespace FreeSitesAtTheGrowthRate

/-- When the free-site fraction is 2·al/(2·al + be), the weight χ of desorption equals be/(al + be). -/
theorem desorption_weight_at_stationary_point (al be vst : ℝ) (hal : 0 < al) (hbe : 0 < be) (hne : 2 - vst ≠ 0)
    (evst : vst = 2 * al / (2 * al + be)) :
    2 * (1 - vst) / (2 - vst) = be / (al + be) := by
  subst evst
  grind

/-- When the free-site fraction is 2·al/(2·al + be), its square divided by the hydrogen coverage 1 − vst equals 4·al²/(be·(2·al + be)). -/
theorem free_site_sq_div_coverage_at_stationary_point (al be vst : ℝ) (hal : 0 < al) (hbe : 0 < be) (hne : 1 - vst ≠ 0)
    (evst : vst = 2 * al / (2 * al + be)) :
    vst ^ 2 / (1 - vst) = 4 * al ^ 2 / (be * (2 * al + be)) := by
  subst evst
  grind

end FreeSitesAtTheGrowthRate
